import Mathlib

/-!
# Levitation and resonance of a charged particle in a plasma sheath

A negatively charged particle hovers in a plasma sheath above a horizontal electrode. The sheath has a uniform positive net charge density rr and reaches from the electrode up to the height dd, where the electric field vanishes. The particle has the constant charge −qq and the mass mm0, and z is its height above the electrode. The gravitational acceleration is gg, and ee is the vacuum permittivity. U is the sum of the electric energy, taken as zero at the sheath edge, and the gravitational energy, taken as zero at the electrode.

For the vertical motion in a gas, w is the undamped angular frequency and k is the damping rate, so that the drag force is −mm0·k times the velocity. If the sheath edge oscillates at the angular frequency Ω with rr unchanged, the steady amplitude of the particle is proportional to 1/√((w² − Ω²)² + k²Ω²).
-/

open Real

namespace LevitationAndResonanceOfACharged

/-- The sum of electric and gravitational energy equals a constant plus a positive multiple of the squared displacement from the height dd − mm0·gg·ee/(qq·rr), at which the electric force balances the weight. -/
theorem energy_eq_square_about_levitation_height_add_const (z dd rr ee qq mm0 gg U : ℝ) (hz : 0 < z) (hdd : 0 < dd) (hrr : 0 < rr) (hee : 0 < ee)
    (hqq : 0 < qq) (hmm0 : 0 < mm0) (hgg : 0 < gg)
    (eU : U = qq * rr * (dd - z) ^ 2 / (2 * ee) + mm0 * gg * z) :
    U = qq * rr / (2 * ee) * (z - dd + mm0 * gg * ee / (qq * rr)) ^ 2 + mm0 * gg * dd - mm0 * gg * (mm0 * gg * ee / (qq * rr)) / 2 := by
  subst eU
  field_simp
  ring

/-- At Ω² = w² − k²/2, the expression (w² − Ω²)² + k²Ω² under the root in the driven amplitude equals k²(w² − k²/4). -/
theorem amplitude_radicand_at_resonance (k w : ℝ) (hk : 0 < k) (hw : 0 < w) :
    (k ^ 2 / 2) ^ 2 + k ^ 2 * (w ^ 2 - k ^ 2 / 2) = k ^ 2 * (w ^ 2 - k ^ 2 / 4) := by
  ring

end LevitationAndResonanceOfACharged
